import Mathlib

/-!
# Strain and stored elastic energy of a cooled GaN film on sapphire

A GaN film of thickness xf lies on sapphire of thickness xs; xt = xf + xs. The stack is a wide, free, linearly elastic plate, stress-free at growth temperature, with biaxial modulus Mm assumed for both layers. Uniform cooling by ΔT gives the mismatch strain em = Δα·ΔT > 0, where Δα is the substrate's in-plane expansion coefficient minus the film's. At distance z from the stack's mid-plane towards the film, the elastic strain is a1 + k1·z − em in the film and a1 + k1·z in the substrate. Taken as given are the energy-minimizing mid-plane strain a1 = em·xf/xt, the curvature k1 = 6·em·xf·xs/xt³, and the resulting energy per area released by full separation, Gs = Mm·em²·(xf·xs/xt − 3·xf²·xs²/xt³). Holding the stack flat removes this energy's negative term. etop is the elastic strain at the film's free surface; lam is a positive scale factor.
-/

open Real

namespace StrainAndStoredElasticEnergyOf

/-- With the mid-plane strain and curvature of the free stack, the elastic strain at the film surface, a1 + k1·xt/2 − em, equals em·xs·(2·xf − xs)/xt². -/
theorem film_surface_strain (xf xs em xt a1 etop k1 : ℝ) (hxf : 0 < xf) (hxs : 0 < xs) (hem : 0 < em)
    (ext : xt = xf + xs) (ea1 : a1 = em * xf / xt)
    (eetop : etop = em * xs * (2 * xf - xs) / xt ^ 2) (ek1 : k1 = 6 * em * xf * xs / xt ^ 3) :
    a1 + k1 * xt / 2 - em = etop := by
  subst ek1 eetop ea1 ext
  field_simp
  ring

/-- When the film is half as thick as the substrate, the mid-plane strain plus the bending strain at the film surface equals the mismatch em, so the elastic strain there is zero. -/
theorem film_surface_unstrained_at_half_substrate_thickness (xs em : ℝ) (hxs : 0 < xs) (hem : 0 < em) :
    em * (xs / 2) / (xs / 2 + xs) + 6 * em * (xs / 2) * xs / (xs / 2 + xs) ^ 3 * (xs / 2 + xs) / 2 = em := by
  field_simp
  ring

/-- Multiplying both layer thicknesses by lam, at fixed modulus and mismatch, multiplies the energy per area Gs by lam. -/
theorem released_energy_scales_with_both_thicknesses (xf xs em Mm lam xt Gs : ℝ) (hxf : 0 < xf) (hxs : 0 < xs) (hem : 0 < em) (hMm : 0 < Mm)
    (hlam : 0 < lam) (ext : xt = xf + xs)
    (eGs : Gs = Mm * em ^ 2 * (xf * xs / xt - 3 * xf ^ 2 * xs ^ 2 / xt ^ 3)) :
    Mm * em ^ 2 * (lam * xf * lam * xs / (lam * xt) - 3 * (lam * xf) ^ 2 * (lam * xs) ^ 2 / (lam * xt) ^ 3) = lam * Gs := by
  subst eGs ext
  field_simp

/-- The factor 1 − 3·xf·xs/xt², which is the ratio of the energy of the free stack to that of the stack held flat, equals 1/4 plus 3·(xf − xs)²/(4·xt²). -/
theorem free_to_flat_energy_ratio_eq_quarter_plus_square (xf xs xt : ℝ) (hxf : 0 < xf) (hxs : 0 < xs) (ext : xt = xf + xs) :
    1 - 3 * xf * xs / xt ^ 2 = 1 / 4 + 3 * (xf - xs) ^ 2 / (4 * xt ^ 2) := by
  subst ext
  field_simp
  ring

end StrainAndStoredElasticEnergyOf
